import Mathlib

/-!
# Coupled plasmon–phonon modes of an electron sheet on a polar oxide

A collisionless electron sheet lies between a semiconductor (relative permittivity εs) and a thick oxide with one undamped polar mode. Oscillations are small, electrostatic and of long wavelength.

wT is the oxide's transverse optical frequency, ei its high-frequency relative permittivity, and de its static minus high-frequency permittivity. lam is the squared frequency, wp the plasmon frequency with ions clamped. Dl measures the polar strength: Dl² = de·wT²/(εs+ei), and wT²+Dl² is the squared surface phonon frequency without electrons.

Coupled modes are zeros of the mode function F(lam) = 1+Dl²/(wT²−lam)−wp²/lam, written Ffun. The mode polynomial is Q(lam) = lam²−(wT²+Dl²+wp²)·lam+wp²·wT², written Qfun. wup and wlo are the upper and lower mode frequencies; wgtup and wgtlo are their weights in the squared coupling to an electron. A mode's electronic share of kinetic energy is its weight times wp²/lam.
-/

open Real

namespace CoupledPlasmonPhononModesOfAn

/-- Away from resonance, the oxide permittivity ei + de·wT²/(wT² − lam) equals ei·(ω_LO² − lam)/(wT² − lam), where ω_LO² = wT²·(ei + de)/ei is the squared longitudinal optical frequency. -/
theorem oxide_permittivity_factored_form (lam wT ei de : ℝ) (hlam : 0 < lam) (hwT : 0 < wT) (hei : 0 < ei) (hde : 0 < de)
    (hne : wT ^ 2 - lam ≠ 0) :
    ei + de * wT ^ 2 / (wT ^ 2 - lam) = ei * (wT ^ 2 * (ei + de) / ei - lam) / (wT ^ 2 - lam) := by
  field_simp
  ring

/-- For positive lam different from wT², the mode function F multiplied by lam·(lam − wT²) equals the mode polynomial Q. -/
theorem mode_function_times_denominators_eq_mode_polynomial (lam wT wp Dl Ffun Qfun : ℝ) (hlam : 0 < lam) (hwT : 0 < wT) (hwp : 0 < wp)
    (hDl : 0 < Dl) (hne : wT ^ 2 - lam ≠ 0)
    (eFfun : Ffun = 1 + Dl ^ 2 / (wT ^ 2 - lam) - wp ^ 2 / lam)
    (eQfun : Qfun = lam ^ 2 - (wT ^ 2 + Dl ^ 2 + wp ^ 2) * lam + wp ^ 2 * wT ^ 2) :
    Ffun * lam * (lam - wT ^ 2) = Qfun := by
  subst eQfun eFfun
  field_simp
  ring

/-- At the squared transverse optical frequency, the mode polynomial has the value −wT²·Dl². -/
theorem mode_polynomial_at_transverse_optical_frequency (wT wp Dl : ℝ) (hwT : 0 < wT) (hwp : 0 < wp) (hDl : 0 < Dl) :
    (wT ^ 2) ^ 2 - (wT ^ 2 + Dl ^ 2 + wp ^ 2) * wT ^ 2 + wp ^ 2 * wT ^ 2 = (-wT ^ 2) * Dl ^ 2 := by
  ring

/-- The discriminant of the mode polynomial equals (wT² + Dl² − wp²)² + 4·wp²·Dl². -/
theorem mode_polynomial_discriminant_eq_sum_of_squares (wT wp Dl : ℝ) (hwT : 0 < wT) (hwp : 0 < wp) (hDl : 0 < Dl) :
    (wT ^ 2 + Dl ^ 2 + wp ^ 2) ^ 2 - 4 * wp ^ 2 * wT ^ 2 = (wT ^ 2 + Dl ^ 2 - wp ^ 2) ^ 2 + 4 * wp ^ 2 * Dl ^ 2 := by
  ring

/-- At the squared surface phonon frequency wT² + Dl², the mode polynomial has the value −wp²·Dl². -/
theorem mode_polynomial_at_surface_phonon_frequency (wT wp Dl : ℝ) (hwT : 0 < wT) (hwp : 0 < wp) (hDl : 0 < Dl) :
    (wT ^ 2 + Dl ^ 2) ^ 2 - (wT ^ 2 + Dl ^ 2 + wp ^ 2) * (wT ^ 2 + Dl ^ 2) + wp ^ 2 * wT ^ 2 = (-wp ^ 2) * Dl ^ 2 := by
  ring

/-- At the squared plasmon frequency, the mode polynomial has the value −wp²·Dl². -/
theorem mode_polynomial_at_plasmon_frequency (wT wp Dl : ℝ) (hwT : 0 < wT) (hwp : 0 < wp) (hDl : 0 < Dl) :
    (wp ^ 2) ^ 2 - (wT ^ 2 + Dl ^ 2 + wp ^ 2) * wp ^ 2 + wp ^ 2 * wT ^ 2 = (-wp ^ 2) * Dl ^ 2 := by
  ring

/-- For positive lam different from wT², lam times the derivative of F with respect to lam is the sum of the electronic term wp²/lam and the ionic term Dl²·lam/(wT² − lam)². -/
theorem mode_function_derivative_eq_electron_plus_ion_terms (lam wT wp Dl : ℝ) (hlam : 0 < lam) (hwT : 0 < wT) (hwp : 0 < wp) (hDl : 0 < Dl)
    (hne : wT ^ 2 - lam ≠ 0) (hne1 : (wT ^ 2 - lam) ^ 2 ≠ 0) :
    lam * deriv (fun lam ↦ 1 + Dl ^ 2 / (wT ^ 2 - lam) - wp ^ 2 / lam) lam = wp ^ 2 / lam + Dl ^ 2 * lam / (wT ^ 2 - lam) ^ 2 := by
  have hder : HasDerivAt (fun lam ↦ 1 + Dl ^ 2 / (wT ^ 2 - lam) - wp ^ 2 / lam) _ lam :=
    (((hasDerivAt_const _ (Dl ^ 2)).fun_div ((hasDerivAt_id' _).const_sub (wT ^ 2)) hne).const_add 1).fun_sub ((hasDerivAt_const _ (wp ^ 2)).fun_div (hasDerivAt_id' _) (by positivity))
  rw [hder.deriv]
  field_simp
  ring

/-- With the closed-form mode frequencies and the weight wgtup = (wup² − wT²)/(wup² − wlo²), the electronic share wgtup·wp²/wup² of the upper mode equals (wp² − wlo²)/(wup² − wlo²). -/
theorem upper_mode_electronic_share (wT wp Dl wlo wup wgtup : ℝ) (hwT : 0 < wT) (hwp : 0 < wp) (hDl : 0 < Dl)
    (hne : wup ^ 2 - wlo ^ 2 ≠ 0) (hne1 : wup ^ 2 ≠ 0)
    (ewlo : wlo = (√((wp + wT) ^ 2 + Dl ^ 2) - √((wp - wT) ^ 2 + Dl ^ 2)) / 2)
    (ewup : wup = (√((wp + wT) ^ 2 + Dl ^ 2) + √((wp - wT) ^ 2 + Dl ^ 2)) / 2)
    (ewgtup : wgtup = (wup ^ 2 - wT ^ 2) / (wup ^ 2 - wlo ^ 2)) :
    wgtup * wp ^ 2 / wup ^ 2 = (wp ^ 2 - wlo ^ 2) / (wup ^ 2 - wlo ^ 2) := by
  subst ewgtup ewup ewlo
  grind

/-- With the closed-form mode frequencies and the weight wgtlo = (wT² − wlo²)/(wup² − wlo²), the electronic share wgtlo·wp²/wlo² of the lower mode equals (wup² − wp²)/(wup² − wlo²). -/
theorem lower_mode_electronic_share (wT wp Dl wlo wup wgtlo : ℝ) (hwT : 0 < wT) (hwp : 0 < wp) (hDl : 0 < Dl)
    (hne : wup ^ 2 - wlo ^ 2 ≠ 0) (hne1 : wlo ^ 2 ≠ 0)
    (ewlo : wlo = (√((wp + wT) ^ 2 + Dl ^ 2) - √((wp - wT) ^ 2 + Dl ^ 2)) / 2)
    (ewup : wup = (√((wp + wT) ^ 2 + Dl ^ 2) + √((wp - wT) ^ 2 + Dl ^ 2)) / 2)
    (ewgtlo : wgtlo = (wT ^ 2 - wlo ^ 2) / (wup ^ 2 - wlo ^ 2)) :
    wgtlo * wp ^ 2 / wlo ^ 2 = (wup ^ 2 - wp ^ 2) / (wup ^ 2 - wlo ^ 2) := by
  subst ewgtlo ewup ewlo
  grind

/-- At fixed wT and Dl, the logarithmic derivative of the upper mode frequency with respect to the plasmon frequency, ∂ln(wup)/∂ln(wp), equals that mode's electronic share (wp² − wlo²)/(wup² − wlo²). -/
theorem upper_mode_log_slope_in_plasmon_frequency_eq_electronic_share (wT wp Dl wlo wup : ℝ) (hwT : 0 < wT) (hwp : 0 < wp) (hDl : 0 < Dl) (hne : wup ≠ 0)
    (hne1 : wup ^ 2 - wlo ^ 2 ≠ 0)
    (ewlo : wlo = (√((wp + wT) ^ 2 + Dl ^ 2) - √((wp - wT) ^ 2 + Dl ^ 2)) / 2)
    (ewup : wup = (√((wp + wT) ^ 2 + Dl ^ 2) + √((wp - wT) ^ 2 + Dl ^ 2)) / 2) :
    wp * deriv (fun wp ↦ (√((wp + wT) ^ 2 + Dl ^ 2) + √((wp - wT) ^ 2 + Dl ^ 2)) / 2) wp / wup = (wp ^ 2 - wlo ^ 2) / (wup ^ 2 - wlo ^ 2) := by
  subst ewup ewlo
  have hder : HasDerivAt (fun wp ↦ (√((wp + wT) ^ 2 + Dl ^ 2) + √((wp - wT) ^ 2 + Dl ^ 2)) / 2) _ wp :=
    ((((((hasDerivAt_id' _).add_const wT).fun_pow 2).add_const (Dl ^ 2)).sqrt (by positivity)).fun_add (((((hasDerivAt_id' _).sub_const wT).fun_pow 2).add_const (Dl ^ 2)).sqrt (by positivity))).div_const 2
  rw [hder.deriv]
  grind

/-- At fixed wT and Dl, the logarithmic derivative of the lower mode frequency with respect to the plasmon frequency, ∂ln(wlo)/∂ln(wp), equals that mode's electronic share (wup² − wp²)/(wup² − wlo²). -/
theorem lower_mode_log_slope_in_plasmon_frequency_eq_electronic_share (wT wp Dl wlo wup : ℝ) (hwT : 0 < wT) (hwp : 0 < wp) (hDl : 0 < Dl) (hne : wlo ≠ 0)
    (hne1 : wup ^ 2 - wlo ^ 2 ≠ 0)
    (ewlo : wlo = (√((wp + wT) ^ 2 + Dl ^ 2) - √((wp - wT) ^ 2 + Dl ^ 2)) / 2)
    (ewup : wup = (√((wp + wT) ^ 2 + Dl ^ 2) + √((wp - wT) ^ 2 + Dl ^ 2)) / 2) :
    wp * deriv (fun wp ↦ (√((wp + wT) ^ 2 + Dl ^ 2) - √((wp - wT) ^ 2 + Dl ^ 2)) / 2) wp / wlo = (wup ^ 2 - wp ^ 2) / (wup ^ 2 - wlo ^ 2) := by
  subst ewup ewlo
  have hder : HasDerivAt (fun wp ↦ (√((wp + wT) ^ 2 + Dl ^ 2) - √((wp - wT) ^ 2 + Dl ^ 2)) / 2) _ wp :=
    ((((((hasDerivAt_id' _).add_const wT).fun_pow 2).add_const (Dl ^ 2)).sqrt (by positivity)).fun_sub (((((hasDerivAt_id' _).sub_const wT).fun_pow 2).add_const (Dl ^ 2)).sqrt (by positivity))).div_const 2
  rw [hder.deriv]
  grind

end CoupledPlasmonPhononModesOfAn
